import Mathlib

/-!
# Channel-length modulation in a velocity-saturated silicon pMOS

A silicon pMOS channel splits into a gradual-channel source region of length L₁ and a velocity-saturated drain region, treated by Gauss's law with one prescribed depth profile. At lateral field E, the hole velocity is 2v_sat(E/Ea)/(1 + E/Ea) up to the saturation field Ea, then v_sat. The current I is uniform.

G is the gate overdrive, Va the interface potential drop from the source, Sa its value at the saturation point, and ls = √(ε_s·t_s·t_ox/ε_ox) (silicon and oxide permittivities and thicknesses). y is the distance past the saturation point; wherever La also appears, it is the saturated region's whole length. Unless stated otherwise, La is the channel length, so L₁ = La − y.

With r = G/(G + Ea·L₁), the model gives Sa = (1 − r)G, I ∝ rG and the source-to-drain voltage V_SD = Sa + ls·Ea·sinh(y/ls). The Early voltage is I/(dI/dV_SD).
-/

open Real

namespace ChannelLengthModulationInAVelocity

/-- The potential drop ls·Ea·sinh(y/ls) past the saturation point has the derivative Ea·cosh(y/ls) with respect to y, which is the lateral field in the saturated region. -/
theorem saturated_region_field_is_cosh (y ls Ea : ℝ) (hy : 0 < y) (hls : 0 < ls) (hEa : 0 < Ea) :
    deriv (fun y ↦ ls * Ea * sinh (y / ls)) y = Ea * cosh (y / ls) := by
  have hder : HasDerivAt (fun y ↦ ls * Ea * sinh (y / ls)) _ y :=
    ((hasDerivAt_id' _).div_const ls).sinh.const_mul (ls * Ea)
  rw [hder.deriv]
  field_simp

/-- With the source-region field E/Ea = (G − Sa)/(G + Sa − 2Va), the hole charge factor G − Va times the velocity in units of v_sat equals G − Sa. This is the current of the saturated region in the same units. -/
theorem source_region_field_carries_saturated_current (G Va Sa : ℝ) (hG : 0 < G) (hVa : 0 < Va) (hSa : 0 < Sa)
    (hne : 1 + (G - Sa) / (G + Sa - 2 * Va) ≠ 0) (hne1 : G + Sa - 2 * Va ≠ 0) :
    (G - Va) * 2 * ((G - Sa) / (G + Sa - 2 * Va)) / (1 + (G - Sa) / (G + Sa - 2 * Va)) = G - Sa := by
  grind

/-- Here La is the source-region length L₁. The value Sa = (1 − r)G, with r = G/(G + Ea·La), satisfies the length relation G·Sa/[Ea(G − Sa)] = La. -/
theorem saturation_voltage_solves_source_length_relation (Ea G La : ℝ) (hEa : 0 < Ea) (hG : 0 < G) (hLa : 0 < La)
    (hne : Ea * (G - G * (1 - G / (G + Ea * La))) ≠ 0) :
    G * (G * (1 - G / (G + Ea * La))) / (Ea * (G - G * (1 - G / (G + Ea * La)))) = La := by
  grind

/-- The current factor r = G/(G + Ea(La − y)) has the derivative r²·Ea/G with respect to the saturated length y. -/
theorem current_factor_deriv_wrt_saturated_length (y Ea G La : ℝ) (hy : 0 < y) (hEa : 0 < Ea) (hG : 0 < G) (hLa : 0 < La)
    (hne : G + Ea * (La - y) ≠ 0) :
    deriv (fun y ↦ G / (G + Ea * (La - y))) y = (G / (G + Ea * (La - y))) ^ 2 * Ea / G := by
  have hder : HasDerivAt (fun y ↦ G / (G + Ea * (La - y))) _ y :=
    (hasDerivAt_const _ G).fun_div ((((hasDerivAt_id' _).const_sub La).const_mul Ea).const_add G) hne
  rw [hder.deriv]
  field_simp
  ring

/-- The bias V_SD = (1 − r)G + ls·Ea·sinh(y/ls) has the derivative Ea·cosh(y/ls) − r²·Ea with respect to the saturated length y. The first term is the field at the drain. -/
theorem drain_bias_deriv_wrt_saturated_length (y ls Ea G La : ℝ) (hy : 0 < y) (hls : 0 < ls) (hEa : 0 < Ea) (hG : 0 < G) (hLa : 0 < La)
    (hne : G + Ea * (La - y) ≠ 0) :
    deriv (fun y ↦ G * (1 - G / (G + Ea * (La - y))) + ls * Ea * sinh (y / ls)) y = Ea * cosh (y / ls) - Ea * (G / (G + Ea * (La - y))) ^ 2 := by
  have hder : HasDerivAt (fun y ↦ G * (1 - G / (G + Ea * (La - y))) + ls * Ea * sinh (y / ls)) _ y :=
    ((((hasDerivAt_const _ G).fun_div ((((hasDerivAt_id' _).const_sub La).const_mul Ea).const_add G) hne).const_sub 1).const_mul G).fun_add (((hasDerivAt_id' _).div_const ls).sinh.const_mul (ls * Ea))
  rw [hder.deriv]
  field_simp
  ring

/-- With I ∝ rG and V_SD = (1 − r)G + ls·Ea·sinh(y/ls), the Early voltage I·(dV_SD/dy)/(dI/dy) equals (G/r)(cosh(y/ls) − r²), where G/r = G + Ea(La − y). -/
theorem early_voltage_in_saturation (y ls Ea G La : ℝ) (hy : 0 < y) (hls : 0 < ls) (hEa : 0 < Ea) (hG : 0 < G) (hLa : 0 < La)
    (hne : deriv (fun y ↦ G ^ 2 / (G + Ea * (La - y))) y ≠ 0) (hne1 : G + Ea * (La - y) ≠ 0) :
    G ^ 2 / (G + Ea * (La - y)) * deriv (fun y ↦ G * Ea * (La - y) / (G + Ea * (La - y)) + ls * Ea * sinh (y / ls)) y / deriv (fun y ↦ G ^ 2 / (G + Ea * (La - y))) y = (G + Ea * (La - y)) * (cosh (y / ls) - (G / (G + Ea * (La - y))) ^ 2) := by
  have hder1 : HasDerivAt (fun y ↦ G * Ea * (La - y) / (G + Ea * (La - y)) + ls * Ea * sinh (y / ls)) _ y :=
    ((((hasDerivAt_id' _).const_sub La).const_mul (G * Ea)).fun_div ((((hasDerivAt_id' _).const_sub La).const_mul Ea).const_add G) hne1).fun_add (((hasDerivAt_id' _).div_const ls).sinh.const_mul (ls * Ea))
  have hder2 : HasDerivAt (fun y ↦ G ^ 2 / (G + Ea * (La - y))) _ y :=
    (hasDerivAt_const _ (G ^ 2)).fun_div ((((hasDerivAt_id' _).const_sub La).const_mul Ea).const_add G) hne1
  rw [hder1.deriv, hder2.deriv]
  field_simp
  ring

/-- At the onset of saturation, where L₁ = La and Sa = G·Ea·La/(G + Ea·La), the Early voltage expression Ea·La + Sa from below the onset equals (G/r)(1 − r²), the saturated expression at y = 0. -/
theorem early_voltage_expressions_agree_at_onset (Ea G La : ℝ) (hEa : 0 < Ea) (hG : 0 < G) (hLa : 0 < La) :
    Ea * La + G * Ea * La / (G + Ea * La) = (G + Ea * La) * (1 - (G / (G + Ea * La)) ^ 2) := by
  field_simp
  ring

/-- If Sa is held constant in V_SD while the current still follows I ∝ rG, the Early voltage is (G/r)·cosh(y/ls), without the term r². -/
theorem early_voltage_with_frozen_saturation_voltage (y ls Ea G La : ℝ) (hy : 0 < y) (hls : 0 < ls) (hEa : 0 < Ea) (hG : 0 < G) (hLa : 0 < La)
    (hne : deriv (fun y ↦ G ^ 2 / (G + Ea * (La - y))) y ≠ 0) (hne1 : G + Ea * (La - y) ≠ 0) :
    G ^ 2 / (G + Ea * (La - y)) * deriv (fun y ↦ ls * Ea * sinh (y / ls)) y / deriv (fun y ↦ G ^ 2 / (G + Ea * (La - y))) y = (G + Ea * (La - y)) * cosh (y / ls) := by
  have hder1 : HasDerivAt (fun y ↦ ls * Ea * sinh (y / ls)) _ y :=
    ((hasDerivAt_id' _).div_const ls).sinh.const_mul (ls * Ea)
  have hder2 : HasDerivAt (fun y ↦ G ^ 2 / (G + Ea * (La - y))) _ y :=
    (hasDerivAt_const _ (G ^ 2)).fun_div ((((hasDerivAt_id' _).const_sub La).const_mul Ea).const_add G) hne1
  rw [hder1.deriv, hder2.deriv]
  field_simp
  ring

/-- For the source-region field E = Ea(G − Sa)/(G + Sa − 2Va), the slope along the channel, written as E·dE/dVa, equals 2Ea²/(G − Sa) at the saturation point Va = Sa. -/
theorem field_slope_on_source_side_of_saturation_point (Ea G Sa : ℝ) (hEa : 0 < Ea) (hG : 0 < G) (hSa : 0 < Sa) (hne : G + Sa - 2 * Sa ≠ 0)
    (hne1 : G - Sa ≠ 0) :
    Ea * (G - Sa) / (G + Sa - 2 * Sa) * deriv (fun Va ↦ Ea * (G - Sa) / (G + Sa - 2 * Va)) Sa = 2 * Ea ^ 2 / (G - Sa) := by
  have hder : HasDerivAt (fun Va ↦ Ea * (G - Sa) / (G + Sa - 2 * Va)) _ Sa :=
    (hasDerivAt_const _ (Ea * (G - Sa))).fun_div (((hasDerivAt_id' _).const_mul 2).const_sub (G + Sa)) (by positivity)
  rw [hder.deriv]
  grind

end ChannelLengthModulationInAVelocity
